import Mathlib

/-!
# Spin current and spin conductance of a bismuth layer

A spin current enters a bismuth layer at z = 0 and flows along +z. The far face, at z = t, blocks spin, so t is the layer thickness. The spin potential μₛ is the difference between the electrochemical potentials of the two spin channels, in volts. Its steady-state profile is taken as μₛ(z) = μₛ(t) cosh((t − z)/L), where L is the spin diffusion length. The layer has electrical conductivity s, half of it in each spin channel. The spin current density, the difference between the charge current densities of the two channels, is −(s/2) dμₛ/dz. The symbol jprof is this spin current density at depth z, divided by μₛ(t).
-/

open Real

namespace SpinCurrentAndSpinConductanceOf

/-- For a spin potential with the profile cosh((t − z)/L), the spin current density at depth z, divided by the spin potential at the far face, is (s/(2L)) sinh((t − z)/L). -/
theorem spin_current_density_from_cosh_potential (z t L s jprof : ℝ) (hz : 0 < z) (ht : 0 < t) (hL : 0 < L) (hs : 0 < s)
    (ejprof : jprof = (-s) / 2 * deriv (fun z ↦ cosh ((t - z) / L)) z) :
    jprof = s / (2 * L) * sinh ((t - z) / L) := by
  subst ejprof
  have hder : HasDerivAt (fun z ↦ cosh ((t - z) / L)) _ z :=
    (((hasDerivAt_id' _).const_sub t).div_const L).cosh
  rw [hder.deriv]
  ring

/-- For the same profile, the ratio of spin current density to spin potential at the entrance face z = 0, which is the spin conductance per area of the layer, is (s/(2L)) tanh(t/L). -/
theorem spin_conductance_at_entrance_face (t L s : ℝ) (ht : 0 < t) (hL : 0 < L) (hs : 0 < s) :
    (-s) / 2 * deriv (fun z ↦ cosh ((t - z) / L)) 0 / cosh ((t - 0) / L) = s / (2 * L) * tanh (t / L) := by
  have hder : HasDerivAt (fun z ↦ cosh ((t - z) / L)) _ 0 :=
    (((hasDerivAt_id' _).const_sub t).div_const L).cosh
  rw [hder.deriv]
  simp only [Real.sinh_eq, Real.cosh_eq, Real.tanh_eq_sinh_div_cosh]
  field_simp
  ring

end SpinCurrentAndSpinConductanceOf
